import Mathlib

/-!
# A Newton step near an energy minimum and the gradient of the two-site Hückel energy

A full Newton step on an energy E(x) sends x to x − E′(x)/E″(x). In the first theorem, x is the displacement from a local minimum and the gradient is exactly E′(x) = a2·x + Lc·x²/2. Here a2 > 0 is the curvature at the minimum, Lc > 0 is the constant third derivative of E, and the step starts at x = −d, a distance d > 0 from the minimum.

In the second theorem, two sites with mean orbital energy al are coupled by the matrix element −b < 0. Two electrons occupy the orbital φ₊ cos t + φ₋ sin t, where φ₊ and φ₋ are the bonding and antibonding orbitals and t is in radians. With site energies al ∓ δ and on-site repulsion U, the energy is 2·al − 2b cos 2t − 2δ sin 2t + U(1 + sin² 2t)/2. The theorem sets δ = U = 0, the Hückel model of ethylene.
-/

open Real

namespace ANewtonStepNearAnEnergy

/-- For the gradient a2·x + Lc·x²/2, a Newton step from x = −d lands at Lc·d²/(2(a2 − Lc·d)), provided the curvature a2 − Lc·d at the start is nonzero. -/
theorem newton_step_displacement_for_cubic_energy (d a2 Lc : ℝ) (hd : 0 < d) (ha2 : 0 < a2) (hLc : 0 < Lc)
    (hne : deriv (fun x ↦ a2 * x + Lc * x ^ 2 / 2) (-d) ≠ 0) (hne1 : 2 * (a2 - Lc * d) ≠ 0) :
    (-d) - (a2 * (-d) + Lc * (-d) ^ 2 / 2) / deriv (fun x ↦ a2 * x + Lc * x ^ 2 / 2) (-d) = Lc * d ^ 2 / (2 * (a2 - Lc * d)) := by
  have hder : HasDerivAt (fun x ↦ a2 * x + Lc * x ^ 2 / 2) _ (-d) :=
    ((hasDerivAt_id' _).const_mul a2).fun_add ((((hasDerivAt_id' _).fun_pow 2).const_mul Lc).div_const 2)
  rw [hder.deriv]
  grind

/-- For equal site energies and no repulsion, the derivative of the two-electron energy with respect to the mixing angle t is 4b sin 2t, for t > 0 and b > 0. -/
theorem two_site_huckel_energy_gradient (t b al : ℝ) (ht : 0 < t) (hb : 0 < b) :
    deriv (fun t ↦ 2 * al - 2 * b * cos (2 * t) - 2 * 0 * sin (2 * t) + 0 * (1 + (sin (2 * t)) ^ 2) / 2) t = 4 * b * sin (2 * t) := by
  have hder : HasDerivAt (fun t ↦ 2 * al - 2 * b * cos (2 * t) - 2 * 0 * sin (2 * t) + 0 * (1 + (sin (2 * t)) ^ 2) / 2) _ t :=
    (((((hasDerivAt_id' _).const_mul 2).cos.const_mul (2 * b)).const_sub (2 * al)).fun_sub (((hasDerivAt_id' _).const_mul 2).sin.const_mul (2 * 0))).fun_add ((((((hasDerivAt_id' _).const_mul 2).sin.fun_pow 2).const_add 1).const_mul 0).div_const 2)
  rw [hder.deriv]
  ring

end ANewtonStepNearAnEnergy
